import Mathlib

/-!
# Surface and grain-boundary scattering in thin metal films

A metal film carries current along its plane. Its degenerate conduction electrons have a spherical Fermi surface and mean free path λ in the bulk. Both film surfaces reflect electrons specularly with probability p and diffusely otherwise. Grain boundaries normal to the current reverse the velocity component along it; their Mayadas–Shatzkes reflection parameter is Rr, and their mean spacing is cc times the film thickness d. Kf is the coefficient of λ/d in the first-order expansion of the film resistivity divided by the bulk resistivity.

For an electron with a given initial direction followed over a time t, y is 2t times the reversal rate, so exp(−y) is the mean sign of the velocity component along the current relative to its initial sign. On the specular path, z is the mean number of surface encounters in this time, and k is the mean probability that all of them are specular.
-/

open Real

namespace SurfaceAndGrainBoundaryScatteringIn

/-- The product of the grain-boundary factor exp(−y) and the surface survival k equals 1 minus the losses y and (1 − p)z, plus three remainder terms. -/
theorem memory_survival_eq_first_order_losses_add_remainders (z y k p : ℝ) (hz : 0 < z) (hy : 0 < y) (hk : 0 < k) (hp : 0 < p) :
    exp (-y) * k = 1 - y - (1 - p) * z + (exp (-y) - 1 + y) + (k - 1 + (1 - p) * z) + (1 - exp (-y)) * (1 - k) := by
  ring

/-- If Kf is the sum of the surface term 3(1 − p)/8 and the grain-boundary term 3Rr/(2cc(1 − Rr)), then the specularity p equals 1 − 8Kf/3 + 4Rr/(cc(1 − Rr)). -/
theorem specularity_from_slope_coefficient_and_grain_reflection (cc p Rr Kf : ℝ) (hcc : 0 < cc) (hp : 0 < p) (hRr : 0 < Rr) (hne : 2 * cc * (1 - Rr) ≠ 0)
    (hne1 : cc * (1 - Rr) ≠ 0) (eKf : Kf = 3 * (1 - p) / 8 + 3 * Rr / (2 * cc * (1 - Rr))) :
    1 - 8 * Kf / 3 + 4 * Rr / (cc * (1 - Rr)) = p := by
  subst eKf
  field_simp
  ring

end SurfaceAndGrainBoundaryScatteringIn
